import Mathlib

/-!
# The factor 2 in the second virial coefficient of a binary hard-sphere mixture

Two species of classical additive hard spheres are dispersed in a structureless solvent. Their diameters are d1 and d2, and their number fractions are x and 1 − x. At number density ρ and temperature T, the osmotic pressure Π obeys Π/(ρkT) = 1 + B₂ρ + …, with k Boltzmann's constant. The pair coefficient of species i and j is Bᵢⱼ = (2π/3)σᵢⱼ³, where the contact distance σᵢⱼ is the mean of their diameters. Counting particle pairs gives B₂ = x²B₁₁ + 2x(1 − x)B₁₂ + (1 − x)²B₂₂, which is taken as a premise. The diameter moments are Mₙ = x·d1ⁿ + (1 − x)·d2ⁿ. The symbol B11 is the pair coefficient B₁₁ of species 1. For identical spheres that differ only by a label, all three pair coefficients equal B11.
-/

open Real

namespace TheFactorInTheSecondVirial

/-- For two species of hard spheres, the sum x²B₁₁ + 2x(1 − x)B₁₂ + (1 − x)²B₂₂ equals (π/6)(M₃ + 3M₁M₂). -/
theorem binary_second_virial_in_diameter_moments (d1 d2 x : ℝ) (hd1 : 0 < d1) (hd2 : 0 < d2) (hx : 0 < x) :
    2 * π / 3 * (x ^ 2 * d1 ^ 3 + 2 * x * (1 - x) * ((d1 + d2) / 2) ^ 3 + (1 - x) ^ 2 * d2 ^ 3) = π / 6 * (x * d1 ^ 3 + (1 - x) * d2 ^ 3 + 3 * (x * d1 + (1 - x) * d2) * (x * d1 ^ 2 + (1 - x) * d2 ^ 2)) := by
  ring

/-- For identical spheres, half labelled 1 and half labelled 2, the incorrect sum x²B₁₁ + x(1 − x)B₁₂ + (1 − x)²B₂₂, which lacks the factor 2 on the unlike pairs, gives 3/4 of B11. -/
theorem omitting_factor_two_gives_three_quarters_for_identical_spheres (B11 : ℝ) (hB11 : 0 < B11) :
    (1 / 2) ^ 2 * B11 + 1 / 2 * (1 - 1 / 2) * B11 + (1 - 1 / 2) ^ 2 * B11 = 3 * B11 / 4 := by
  ring

/-- For identical spheres, the sum with the factor 2 on the unlike pairs equals B11, whatever fraction x of them is labelled 1. -/
theorem second_virial_of_identical_spheres_independent_of_labelling (B11 x : ℝ) (hB11 : 0 < B11) (hx : 0 < x) :
    x ^ 2 * B11 + 2 * x * (1 - x) * B11 + (1 - x) ^ 2 * B11 = B11 := by
  ring

end TheFactorInTheSecondVirial
